import Mathlib

/-!
# Tapers and sweeps at a given adiabatic parameter: central slope and linear sweep time

Two lossless modes of a tapered coupler evolve along z under H = (δ(z)σ_z + Kσ_x)/2. Here δ is the propagation-constant mismatch, rising from −w/2 to w/2, and the constant K > 0 is twice the coupling coefficient and the minimum of the gap Ω = √(δ² + K²). The adiabatic parameter is K(dδ/dz)/(2Ω³), and ep > 0 is its target value.

Two results are taken as given. Holding the parameter at ep throughout gives δ = Ku/√(1 − u²), where u = 2·ep·K·z and z is measured from the centre. A linear taper whose parameter peaks at ep has slope 2·ep·K² and length w/(2·ep·K²).

For a two-level system, time replaces z; hb is ħ, Dq = ħK is the minimum energy gap, and Wq = ħw is the full range of the energy detuning.
-/

open Real

namespace TapersAndSweepsAtAGiven

/-- For the profile δ = Ku/√(1 − u²), the slope dδ/dz = 2·ep·K·dδ/du at the centre u = 0 equals 2·ep·K², the slope of the linear taper whose adiabatic parameter peaks at ep. -/
theorem constant_adiabaticity_profile_slope_at_centre (K ep : ℝ) (hK : 0 < K) (hep : 0 < ep) (hne : √(1 - 0 ^ 2) ≠ 0) :
    2 * ep * K * deriv (fun u ↦ K * u / √(1 - u ^ 2)) 0 = 2 * ep * K ^ 2 := by
  have hder : HasDerivAt (fun u ↦ K * u / √(1 - u ^ 2)) _ 0 :=
    ((hasDerivAt_id' _).const_mul K).fun_div ((((hasDerivAt_id' _).fun_pow 2).const_sub 1).sqrt (by positivity)) (by positivity)
  rw [hder.deriv]
  ring

/-- Substituting w = Wq/hb and K = Dq/hb into the linear-taper length w/(2·ep·K²) gives the linear sweep time hb·Wq/(2·ep·Dq²). -/
theorem linear_sweep_time_in_energy_variables (ep hb Dq Wq : ℝ) (hep : 0 < ep) (hhb : 0 < hb) (hDq : 0 < Dq) (hWq : 0 < Wq) :
    Wq / hb / (2 * ep * (Dq / hb) ^ 2) = hb * Wq / (2 * ep * Dq ^ 2) := by
  field_simp

end TapersAndSweepsAtAGiven
